import Mathlib

/-!
# Steady composition of a sputtered binary alloy with surface segregation: a two-layer model

Ion flux J sputters only layer 1 of an A–B alloy (N sites per layer; yields ya, yb per unit fraction). The A fractions are x1, x2 in layers 1, 2 and xb, fixed, below. Surface recession carries material upward. Swaps move A from layer 1 to 2 with rate constant Γ, back with k·Γ; l = J/(NΓ). Xx is A's net upward swap rate per site divided by Γ; Yx is the total yield. The balances f1, f2 are dx1/dθ, dx2/dθ, with fluence per site θ = Jt/N.

Taken as given are the steady first-layer fraction p1 = yb·xb/sx, where sx = ya(1−xb)+yb·xb, and the steady second-layer A:B ratio rho. The bulk ratio is rbx; Gx = k·ya/yb, Dx = k−(k−1)x1, bx = Yx+Dx/l. In the partial fraction identity, xb instead denotes the steady first-layer fraction, and Dbx = k−(k−1)xb.
-/

open Real

namespace SteadyCompositionOfASputteredBinary

/-- At the steady fraction p1, the A:B ratio of the first layer is the bulk ratio times yb/ya. -/
theorem steady_first_layer_ratio (ya yb xb sx p1 rbx : ℝ) (hya : 0 < ya) (hyb : 0 < yb) (hxb : 0 < xb) (hne : sx ≠ 0)
    (hne1 : 1 - xb ≠ 0) (hne2 : 1 - p1 ≠ 0) (esx : sx = ya * (1 - xb) + yb * xb)
    (ep1 : p1 = yb * xb / sx) (erbx : rbx = xb / (1 - xb)) :
    p1 / (1 - p1) = rbx * yb / ya := by
  subst erbx ep1 esx
  field_simp
  ring

/-- At the steady first-layer fraction p1, the total sputtering yield is ya·yb/sx. -/
theorem steady_total_yield (ya yb xb sx p1 : ℝ) (hya : 0 < ya) (hyb : 0 < yb) (hxb : 0 < xb) (hne : sx ≠ 0)
    (esx : sx = ya * (1 - xb) + yb * xb) (ep1 : p1 = yb * xb / sx) :
    ya * p1 + yb * (1 - p1) = ya * yb / sx := by
  subst ep1 esx
  field_simp
  ring

/-- The balances of A in the two layers add up to −sx·(x1 − p1), which contains no swap term. -/
theorem sum_of_layer_balances (ya yb k l x1 x2 xb Xx Yx f1 f2 sx p1 : ℝ) (hya : 0 < ya) (hyb : 0 < yb) (hk : 0 < k)
    (hl : 0 < l) (hx1 : 0 < x1) (hx2 : 0 < x2) (hxb : 0 < xb) (hne : sx ≠ 0)
    (eXx : Xx = k * x2 * (1 - x1) - x1 * (1 - x2)) (eYx : Yx = ya * x1 + yb * (1 - x1))
    (ef1 : f1 = Yx * x2 - ya * x1 + Xx / l) (ef2 : f2 = Yx * (xb - x2) - Xx / l)
    (esx : sx = ya * (1 - xb) + yb * xb) (ep1 : p1 = yb * xb / sx) :
    f1 + f2 = (-sx) * (x1 - p1) := by
  subst ep1 esx ef2 ef1 eYx eXx
  field_simp
  ring

/-- The steady second-layer ratio rho = rbx·(1 + l·ya)/(Gx + l·ya) can also be written as rbx·(1/ya + l)/(k/yb + l). -/
theorem steady_second_layer_ratio_in_inverse_yields (ya yb k l xb rbx Gx rho : ℝ) (hya : 0 < ya) (hyb : 0 < yb) (hk : 0 < k) (hl : 0 < l)
    (hxb : 0 < xb) (hne : 1 - xb ≠ 0) (erbx : rbx = xb / (1 - xb)) (eGx : Gx = k * ya / yb)
    (erho : rho = rbx * (1 + l * ya) / (Gx + l * ya)) :
    rho = rbx * (1 / ya + l) / (k / yb + l) := by
  subst erho eGx erbx
  field_simp

/-- The relative depletion 1 − rho/rbx of the steady second-layer ratio, compared with the bulk, equals (Gx − 1)/(Gx + l·ya). -/
theorem relative_depletion_of_second_layer_ratio (ya yb k l xb Gx rbx rho : ℝ) (hya : 0 < ya) (hyb : 0 < yb) (hk : 0 < k) (hl : 0 < l)
    (hxb : 0 < xb) (hne : 1 - xb ≠ 0) (hne1 : rbx ≠ 0) (eGx : Gx = k * ya / yb)
    (erbx : rbx = xb / (1 - xb)) (erho : rho = rbx * (1 + l * ya) / (Gx + l * ya)) :
    1 - rho / rbx = (Gx - 1) / (Gx + l * ya) := by
  subst erho erbx eGx
  field_simp
  ring

/-- The relative departure of the steady second-layer ratio from its fast-exchange value rbx/Gx equals l·ya·(Gx − 1)/(Gx + l·ya). -/
theorem relative_departure_from_fast_exchange_ratio (ya yb k l xb Gx rbx rho : ℝ) (hya : 0 < ya) (hyb : 0 < yb) (hk : 0 < k) (hl : 0 < l)
    (hxb : 0 < xb) (hne : 1 - xb ≠ 0) (hne1 : rbx / Gx ≠ 0) (eGx : Gx = k * ya / yb)
    (erbx : rbx = xb / (1 - xb)) (erho : rho = rbx * (1 + l * ya) / (Gx + l * ya)) :
    rho / (rbx / Gx) - 1 = l * ya * (Gx - 1) / (Gx + l * ya) := by
  subst erho erbx eGx
  field_simp
  ring

/-- The derivative of the first-layer balance dx1/dθ with respect to x2, at fixed x1, is bx. -/
theorem first_layer_balance_deriv_in_second_fraction (ya yb k l x1 x2 Dx Yx bx : ℝ) (hya : 0 < ya) (hyb : 0 < yb) (hk : 0 < k) (hl : 0 < l)
    (hx1 : 0 < x1) (hx2 : 0 < x2) (eDx : Dx = k - (k - 1) * x1)
    (eYx : Yx = ya * x1 + yb * (1 - x1)) (ebx : bx = Yx + Dx / l) :
    deriv (fun x2 ↦ (ya * x1 + yb * (1 - x1)) * x2 - ya * x1 + (k * x2 * (1 - x1) - x1 * (1 - x2)) / l) x2 = bx := by
  subst ebx eYx eDx
  have hder : HasDerivAt (fun x2 ↦ (ya * x1 + yb * (1 - x1)) * x2 - ya * x1 + (k * x2 * (1 - x1) - x1 * (1 - x2)) / l) _ x2 :=
    (((hasDerivAt_id' _).const_mul (ya * x1 + yb * (1 - x1))).sub_const (ya * x1)).fun_add (((((hasDerivAt_id' _).const_mul k).mul_const (1 - x1)).fun_sub (((hasDerivAt_id' _).const_sub 1).const_mul x1)).div_const l)
  rw [hder.deriv]
  ring

/-- The derivative of the second-layer balance dx2/dθ with respect to x2, at fixed x1, is −bx. -/
theorem second_layer_balance_deriv_in_second_fraction (ya yb k l x1 x2 xb Dx Yx bx : ℝ) (hya : 0 < ya) (hyb : 0 < yb) (hk : 0 < k) (hl : 0 < l)
    (hx1 : 0 < x1) (hx2 : 0 < x2) (hxb : 0 < xb) (eDx : Dx = k - (k - 1) * x1)
    (eYx : Yx = ya * x1 + yb * (1 - x1)) (ebx : bx = Yx + Dx / l) :
    deriv (fun x2 ↦ (ya * x1 + yb * (1 - x1)) * (xb - x2) - (k * x2 * (1 - x1) - x1 * (1 - x2)) / l) x2 = -bx := by
  subst ebx eYx eDx
  have hder : HasDerivAt (fun x2 ↦ (ya * x1 + yb * (1 - x1)) * (xb - x2) - (k * x2 * (1 - x1) - x1 * (1 - x2)) / l) _ x2 :=
    (((hasDerivAt_id' _).const_sub xb).const_mul (ya * x1 + yb * (1 - x1))).fun_sub (((((hasDerivAt_id' _).const_mul k).mul_const (1 - x1)).fun_sub (((hasDerivAt_id' _).const_sub 1).const_mul x1)).div_const l)
  rw [hder.deriv]
  ring

/-- The second-layer fraction x1/Dx satisfies the condition of exchange equilibrium: k times its A:B ratio equals the A:B ratio of the first layer. -/
theorem second_layer_fraction_satisfies_exchange_equilibrium (k x1 Dx : ℝ) (hk : 0 < k) (hx1 : 0 < x1) (hne : 1 - x1 / Dx ≠ 0) (hne1 : Dx ≠ 0)
    (hne2 : 1 - x1 ≠ 0) (eDx : Dx = k - (k - 1) * x1) :
    k * (x1 / Dx) / (1 - x1 / Dx) = x1 / (1 - x1) := by
  subst eDx
  grind

/-- The second-layer fraction in exchange equilibrium, x1/(k − (k − 1)·x1), has the derivative k/Dx² with respect to x1. -/
theorem equilibrium_second_layer_fraction_deriv (k x1 Dx : ℝ) (hk : 0 < k) (hx1 : 0 < x1) (hne : k - (k - 1) * x1 ≠ 0)
    (hne1 : Dx ^ 2 ≠ 0) (eDx : Dx = k - (k - 1) * x1) :
    deriv (fun x1 ↦ x1 / (k - (k - 1) * x1)) x1 = k / Dx ^ 2 := by
  subst eDx
  have hder : HasDerivAt (fun x1 ↦ x1 / (k - (k - 1) * x1)) _ x1 :=
    (hasDerivAt_id' _).fun_div (((hasDerivAt_id' _).const_mul (k - 1)).const_sub k) hne
  rw [hder.deriv]
  ring

/-- The expression 1/((x1 − xb)·Dx²) splits into partial fractions in 1/(x1 − xb), 1/Dx and 1/Dx², with coefficients 1/Dbx², (k − 1)/Dbx² and (k − 1)/Dbx. Here xb stands for the steady first-layer fraction. -/
theorem partial_fractions_for_fast_exchange_transient (k x1 xb Dbx Dx : ℝ) (hk : 0 < k) (hx1 : 0 < x1) (hxb : 0 < xb)
    (hne : (x1 - xb) * Dx ^ 2 ≠ 0) (hne1 : Dbx ^ 2 * (x1 - xb) ≠ 0) (hne2 : Dbx ^ 2 * Dx ≠ 0)
    (hne3 : Dbx * Dx ^ 2 ≠ 0) (eDbx : Dbx = k - (k - 1) * xb) (eDx : Dx = k - (k - 1) * x1) :
    1 / ((x1 - xb) * Dx ^ 2) = 1 / (Dbx ^ 2 * (x1 - xb)) + (k - 1) / (Dbx ^ 2 * Dx) + (k - 1) / (Dbx * Dx ^ 2) := by
  subst eDx eDbx
  grind

end SteadyCompositionOfASputteredBinary
